import Mathlib

/-!
# Growth of a lithium-drifted compensated layer

Lithium ions drift from a surface source into a p-type semiconductor under a constant reverse voltage and compensate its acceptors. The model is one-dimensional, with fixed, fully ionised, uniform acceptors. Diffusion and the charge of electrons and holes are left out.

The time is s, q the elementary charge (each ion carries +q), ep the permittivity, mob the ion mobility and na the acceptor density. Along the path of an ion, the lithium density is ni at time 0 and nlog at time s.

The total potential drop is v. With all of v across the compensated layer, the layer's width is w0 at time 0 and wlaw at time s. When the drop across the depleted edge ahead of the layer is kept, w denotes the width of the compensated layer, and bb is the depletion width of the uncompensated material at the voltage v.
-/

open Real

namespace GrowthOfALithiumDriftedCompensated

/-- The lithium density nlog, given as an explicit function of time along an ion's path, changes at the rate −(q·mob/ep)·nlog·(nlog − na). -/
theorem lithium_density_rate_along_ion_path (s q ep mob na ni nlog : ℝ) (hs : 0 < s) (hq : 0 < q) (hep : 0 < ep) (hmob : 0 < mob)
    (hna : 0 < na) (hni : 0 < ni)
    (hne : 1 + (na / ni - 1) * exp ((-q) * mob * na * s / ep) ≠ 0)
    (enlog : nlog = na / (1 + (na / ni - 1) * exp ((-q) * mob * na * s / ep))) :
    deriv (fun s ↦ na / (1 + (na / ni - 1) * exp ((-q) * mob * na * s / ep))) s = (-(q * mob / ep)) * nlog * (nlog - na) := by
  subst enlog
  have hder : HasDerivAt (fun s ↦ na / (1 + (na / ni - 1) * exp ((-q) * mob * na * s / ep))) _ s :=
    (hasDerivAt_const _ na).fun_div (((((hasDerivAt_id' _).const_mul ((-q) * mob * na)).div_const ep).exp.const_mul (na / ni - 1)).const_add 1) hne
  rw [hder.deriv]
  grind

/-- If the width of the compensated layer follows wlaw = √(w0² + 2·mob·v·s), its time derivative is mob·v/wlaw. -/
theorem compensated_width_growth_rate (s mob v w0 wlaw : ℝ) (hs : 0 < s) (hmob : 0 < mob) (hv : 0 < v) (hw0 : 0 < w0)
    (ewlaw : wlaw = √(w0 ^ 2 + 2 * mob * v * s)) :
    deriv (fun s ↦ √(w0 ^ 2 + 2 * mob * v * s)) s = mob * v / wlaw := by
  subst ewlaw
  have hder : HasDerivAt (fun s ↦ √(w0 ^ 2 + 2 * mob * v * s)) _ s :=
    (((hasDerivAt_id' _).const_mul (2 * mob * v)).const_add (w0 ^ 2)).sqrt (by positivity)
  rw [hder.deriv]
  ring

/-- For a layer width w and a depletion width bb, the square of w + bb²/(2w) exceeds w² + bb² by exactly bb⁴/(4w²). -/
theorem width_bound_square_excess (w bb : ℝ) (hw : 0 < w) (hbb : 0 < bb) :
    (w + bb ^ 2 / (2 * w)) ^ 2 - (w ^ 2 + bb ^ 2) = bb ^ 4 / (4 * w ^ 2) := by
  field_simp
  ring

end GrowthOfALithiumDriftedCompensated
